import Mathlib

/-!
# Norde minimum of a Schottky diode with series resistance

A forward-biased Schottky diode has thermionic saturation current I_s = A A* T² exp(−φ_b/V_T), with area A, Richardson constant A*, barrier φ_b in volts and V_T = kT/q. Its ideality factor n and series resistance R are constant. At voltage V and current I, the Norde function is F = V/g − V_T ln[I/(A A* T²)], with Norde parameter g.

The reduced current is x = IR/V_T, and s = I_s R/V_T. For I ≫ I_s the diode law is V/V_T = x + n ln(x/s), and F has its minimum at x = g − n, written d, for g > n. With the reverse term −I_s kept, the law is V/V_T = x + n ln((x + s)/s). The symbol y is V/V_T at the minimum in barrier_shift_from_unit_ideality, and a second Norde parameter in ideality_from_two_minima.
-/

open Real

namespace NordeMinimumOfASchottkyDiode

/-- For the diode law without the reverse term, the derivative of dF/dV with respect to V/V_T, written as a quotient of two derivatives with respect to x, equals x/(n + x)³. -/
theorem norde_curvature_in_reduced_current (x n s g : ℝ) (hx : 0 < x) (hn : 0 < n) (hs : 0 < s) (hg : 0 < g)
    (hne : deriv (fun x ↦ x + n * log (x / s)) x ≠ 0) :
    deriv (fun x ↦ 1 / g - 1 / (n + x)) x / deriv (fun x ↦ x + n * log (x / s)) x = x / (n + x) ^ 3 := by
  have hder1 : HasDerivAt (fun x ↦ 1 / g - 1 / (n + x)) _ x :=
    ((hasDerivAt_const _ 1).fun_div ((hasDerivAt_id' _).const_add n) (by positivity)).const_sub (1 / g)
  have hder2 : HasDerivAt (fun x ↦ x + n * log (x / s)) _ x :=
    (hasDerivAt_id' _).fun_add ((((hasDerivAt_id' _).div_const s).log (by positivity)).const_mul n)
  rw [hder1.deriv, hder2.deriv]
  field_simp
  ring

/-- At the reduced current d, with g = n + d, the difference (F − φ_b)/V_T equals d/n − (1/n − 1/g)·V/V_T. -/
theorem barrier_relation_at_norde_minimum (n d s : ℝ) (hn : 0 < n) (hd : 0 < d) (hs : 0 < s) :
    (d + n * log (d / s)) / (n + d) - log (d / s) = d / n - (1 / n - 1 / (n + d)) * (d + n * log (d / s)) := by
  field_simp
  ring

/-- With the reverse term kept, the derivative of F/V_T with respect to x, multiplied by g·x·(x + s), equals x² − (g − n − s)·x − g·s. -/
theorem norde_slope_with_reverse_current (x n s g : ℝ) (hx : 0 < x) (hn : 0 < n) (hs : 0 < s) (hg : 0 < g) :
    g * x * (x + s) * deriv (fun x ↦ (x + n * log ((x + s) / s)) / g - log x) x = x ^ 2 - (g - n - s) * x - g * s := by
  have hder : HasDerivAt (fun x ↦ (x + n * log ((x + s) / s)) / g - log x) _ x :=
    (((hasDerivAt_id' _).fun_add (((((hasDerivAt_id' _).add_const s).div_const s).log (by positivity)).const_mul n)).div_const g).fun_sub ((hasDerivAt_id' _).log (by positivity))
  rw [hder.deriv]
  field_simp
  ring

/-- Putting 1 in place of n in the barrier formula φ_b = F + (1/n − 1/g)·V − (g − n)·V_T/n, with F and V held at their values at the minimum, changes the result by (1 − 1/n)(y − g) in units of V_T. -/
theorem barrier_shift_from_unit_ideality (n g y : ℝ) (hn : 0 < n) (hg : 0 < g) (hy : 0 < y) :
    y * (1 - 1 / g) - (g - 1) - (y * (1 / n - 1 / g) - (g - n) / n) = (1 - 1 / n) * (y - g) := by
  field_simp
  ring

/-- For two different Norde parameters g and y with reduced currents i₁ = g − n and i₂ = y − n at their minima, the quotient (g·i₂ − y·i₁)/(i₂ − i₁) equals the ideality factor n. -/
theorem ideality_from_two_minima (n g y : ℝ) (hn : 0 < n) (hg : 0 < g) (hy : 0 < y) (hne : y - n - (g - n) ≠ 0) :
    (g * (y - n) - y * (g - n)) / (y - n - (g - n)) = n := by
  field_simp
  ring

end NordeMinimumOfASchottkyDiode
